import Mathlib

/-!
# Algebraic steps for Hardy's inequality and the Dirac–Coulomb bound

Hardy's inequality in d ≥ 3 dimensions, ‖∇ψ‖² ≥ ((d−2)²/4)‖ψ/r‖² with r = |x|, follows from 0 ≤ ‖∇ψ + s xψ/r²‖² = ‖∇ψ‖² − s(d−2−s)‖ψ/r‖² for real s. Here dd is the dimension d, treated as a positive real number, and ss is s.

In three dimensions, the Coulomb potential is compared with the free Dirac operator H₀ using trial spinors ψ = r^(η−1/2) e^(−κr) u, with u a constant unit spinor and η, κ > 0. Here eta is η, and kk is the dimensionless product κλ, where λ = ħ/(mc) is the electron's reduced Compton wavelength. It is taken as given that ‖H₀ψ‖²/(ħ²c²‖ψ/r‖²) is the sum of a gradient term (1+2η)/4 and a mass term η(1+2η)/(2(κλ)²). The theorems concern only these coefficients, not the norms themselves.
-/

open Real

namespace AlgebraicStepsForHardySInequality

/-- The derivative of the coefficient s(d−2−s) with respect to s vanishes at s = (d−2)/2. -/
theorem hardy_coefficient_stationary_point (dd : ℝ) (hdd : 0 < dd) :
    deriv (fun ss ↦ ss * (dd - 2 - ss)) ((dd - 2) / 2) = 0 := by
  have hder : HasDerivAt (fun ss ↦ ss * (dd - 2 - ss)) _ ((dd - 2) / 2) :=
    (hasDerivAt_id' _).fun_mul ((hasDerivAt_id' _).const_sub (dd - 2))
  rw [hder.deriv]
  ring

/-- At s = (d−2)/2, the coefficient s(d−2−s) equals the Hardy constant (d−2)²/4. -/
theorem hardy_coefficient_value_at_stationary_point (dd : ℝ) (hdd : 0 < dd) :
    (dd - 2) / 2 * (dd - 2 - (dd - 2) / 2) = (dd - 2) ^ 2 / 4 := by
  ring

/-- The sum of the trial spinor's gradient term (1+2η)/4 and mass term η(1+2η)/(2(κλ)²) equals (1+2η)(1+2η/(κλ)²)/4. -/
theorem trial_spinor_gradient_plus_mass_term_factorises (kk eta : ℝ) (hkk : 0 < kk) (heta : 0 < eta) :
    (1 + 2 * eta) / 4 + eta * (1 + 2 * eta) / (2 * kk ^ 2) = (1 + 2 * eta) * (1 + 2 * eta / kk ^ 2) / 4 := by
  ring

end AlgebraicStepsForHardySInequality
